import Mathlib

/-!
# Pressure relaxation of a precursor line after vent–run switching

In vapour-phase epitaxy, a valve switches a precursor line between vent and run (reactor) manifolds. The line holds isothermal ideal gas at uniform pressure p, with constant molar feed Fs, so Cs·dp/dt = Fs − outflow. Here Cs = V/(RT) (line volume V, temperature T, gas constant R), t is time since switching to run, and ds is the steady line pressure on vent minus that on run.

For linear outflow Gs·(p−ps), Gs is the run conductance and ps the run manifold pressure. For quadratic outflow Ks·(p²−pᵣ²), with constant Ks and run manifold pressure pᵣ, ps instead means the steady line pressure on run, ps² = pᵣ²+Fs/Ks, and coth(th) = p(0)/ps.

Under periodic switching with linear outflow, aa and bb are the relaxation factors exp(−duration·conductance/Cs) of the run and vent intervals, and w·ds is the line's excess over its steady run pressure when a run interval starts.
-/

open Real

namespace PressureRelaxationOfAPrecursorLine

/-- For positive time and parameters, the line pressure p(t) = ps + Fs/Gs + ds·exp(−Gs·t/Cs) satisfies the mole balance on run, Cs·dp/dt = Fs − Gs·(p − ps), where ps is the run manifold pressure. -/
theorem exponential_pressure_satisfies_linear_outflow_balance (t Cs Gs Fs ds ps : ℝ) (ht : 0 < t) (hCs : 0 < Cs) (hGs : 0 < Gs) (hFs : 0 < Fs)
    (hds : 0 < ds) (hps : 0 < ps) :
    Cs * deriv (fun t ↦ ps + Fs / Gs + ds * exp ((-Gs) * t / Cs)) t = Fs - Gs * (Fs / Gs + ds * exp ((-Gs) * t / Cs)) := by
  have hder : HasDerivAt (fun t ↦ ps + Fs / Gs + ds * exp ((-Gs) * t / Cs)) _ t :=
    ((((hasDerivAt_id' _).const_mul (-Gs)).div_const Cs).exp.const_mul ds).const_add (ps + Fs / Gs)
  rw [hder.deriv]
  field_simp
  ring

/-- For positive time and parameters, the line pressure p(t) = ps·coth(th + Ks·ps·t/Cs) satisfies the mole balance for quadratic outflow, Cs·dp/dt = Ks·(ps² − p²), where ps is the steady line pressure on run. -/
theorem coth_pressure_satisfies_quadratic_outflow_balance (t Cs ps Ks th : ℝ) (ht : 0 < t) (hCs : 0 < Cs) (hps : 0 < ps) (hKs : 0 < Ks)
    (hth : 0 < th) :
    Cs * deriv (fun t ↦ ps * cosh (th + Ks * ps * t / Cs) / sinh (th + Ks * ps * t / Cs)) t = Ks * (ps ^ 2 - (ps * cosh (th + Ks * ps * t / Cs) / sinh (th + Ks * ps * t / Cs)) ^ 2) := by
  have hder : HasDerivAt (fun t ↦ ps * cosh (th + Ks * ps * t / Cs) / sinh (th + Ks * ps * t / Cs)) _ t :=
    (((((hasDerivAt_id' _).const_mul (Ks * ps)).div_const Cs).const_add th).cosh.const_mul ps).fun_div ((((hasDerivAt_id' _).const_mul (Ks * ps)).div_const Cs).const_add th).sinh (by positivity)
  rw [hder.deriv]
  field_simp

/-- For positive aa and bb with aa·bb ≠ 1, the relative overpressure w = (1 − bb)/(1 − aa·bb) is a fixed point of the map w ↦ 1 − bb·(1 − aa·w), which describes one run interval followed by one vent interval. -/
theorem fixed_point_of_run_vent_cycle (aa bb : ℝ) (haa : 0 < aa) (hbb : 0 < bb) (hne : 1 - aa * bb ≠ 0) :
    1 - bb * (1 - aa * (1 - bb) / (1 - aa * bb)) = (1 - bb) / (1 - aa * bb) := by
  grind

/-- For positive aa and bb with aa·bb ≠ 1, the factor (1 − aa)(1 − bb)/(1 − aa·bb), which is the excess layer thickness in the periodic state relative to that for a fully relaxed line, minus (1 − aa − bb) equals aa·bb·(2 − aa − bb)/(1 − aa·bb). -/
theorem periodic_excess_factor_difference_identity (aa bb : ℝ) (haa : 0 < aa) (hbb : 0 < bb) (hne : 1 - aa * bb ≠ 0) :
    (1 - aa) * (1 - bb) / (1 - aa * bb) - (1 - aa - bb) = aa * bb * (2 - aa - bb) / (1 - aa * bb) := by
  field_simp
  ring

end PressureRelaxationOfAPrecursorLine
